import Mathlib

/-!
# Axial fields and coupled polarizability in a model KCl monomer

A KCl monomer is modelled as two spherical, polarizable, non-overlapping ions on the z axis: Cl⁻ (charge −ec) at the origin and K⁺ (charge +ec) at z = Rs. Here ec is the elementary charge, Rs the internuclear distance and k = 1/(4πε₀). A field's z component is minus the z derivative of the potential.

A charge q at z = Rs has the axial potential kq/(Rs − z) for z < Rs; fq is its field's z component at the origin. The anion's net charge has the potential −k·ec/z for z > 0; fP is its field's z component at the cation.

The cation and anion have polarizabilities ap and am. Their induced axial dipoles p₊ and p₋ interact with energy −t·p₊p₋, where t = 2k/Rs³. The pair's polarizability along the axis, apar = (ap + am + 2t·ap·am)/(1 − t²·ap·am), is taken as a premise.
-/

open Real

namespace AxialFieldsAndCoupledPolarizabilityIn

/-- A charge q at z = Rs produces at the origin an electric field with z component −kq/Rs². -/
theorem field_of_point_charge_at_origin (k Rs q fq : ℝ) (hk : 0 < k) (hRs : 0 < Rs) (hne : Rs - 0 ≠ 0)
    (efq : fq = -deriv (fun z ↦ k * q / (Rs - z)) 0) :
    fq = (-k) * q / Rs ^ 2 := by
  subst efq
  have hder : HasDerivAt (fun z ↦ k * q / (Rs - z)) _ 0 :=
    (hasDerivAt_const _ (k * q)).fun_div ((hasDerivAt_id' _).const_sub Rs) (by positivity)
  rw [hder.deriv]
  ring

/-- The net charge −ec of the anion at the origin produces at the cation site z = Rs an electric field with z component −k·ec/Rs². -/
theorem field_of_anion_charge_at_cation (k Rs ec fP : ℝ) (hk : 0 < k) (hRs : 0 < Rs) (hec : 0 < ec)
    (efP : fP = -deriv (fun z ↦ (-k) * ec / z) Rs) :
    fP = (-k) * ec / Rs ^ 2 := by
  subst efP
  have hder : HasDerivAt (fun z ↦ (-k) * ec / z) _ Rs :=
    (hasDerivAt_const _ ((-k) * ec)).fun_div (hasDerivAt_id' _) (by positivity)
  rw [hder.deriv]
  ring

/-- If 1 − t²·ap·am ≠ 0, the axial polarizability apar of the ion pair equals the sum ap + am of the ionic polarizabilities, plus the mutual induction term 2t·ap·am, plus the remainder t²·ap·am·apar. -/
theorem axial_pair_polarizability_self_consistent_relation (am ap t apar : ℝ) (ham : 0 < am) (hap : 0 < ap) (ht : 0 < t)
    (hne : 1 - t ^ 2 * ap * am ≠ 0)
    (eapar : apar = (ap + am + 2 * t * ap * am) / (1 - t ^ 2 * ap * am)) :
    apar = ap + am + 2 * t * ap * am + t ^ 2 * ap * am * apar := by
  subst eapar
  grind

end AxialFieldsAndCoupledPolarizabilityIn
